import Mathlib

/-!
# Acoustic phonon broadening of an exciton line

An exciton at rest in a parabolic 1s band of a semiconductor absorbs a longitudinal acoustic phonon and is scattered within the band. The coupling is a deformation potential, the exciton radius is small compared with the inverse phonon wavenumber, and the final exciton states are empty. The rate follows from Fermi's golden rule, with the thermal phonon occupation replaced by its high-temperature form tau / (2 * Ms * vs ^ 2). The acoustic width is ħ times this rate, its contribution to the full width at half maximum.

Ms is the total exciton mass, vs the sound velocity, hb the reduced Planck constant ħ, and q the phonon wavenumber. Ds is the change of the band gap per unit dilation, taken positive, and tau is the Boltzmann constant times the temperature. rs is the mass per volume in three dimensions and the mass per area in two.
-/

open Real

namespace AcousticPhononBroadeningOfAnExciton

/-- The exciton's kinetic energy minus the phonon energy, both at wavenumber q, has the derivative ħv with respect to q at q = 2Mv/ħ. Here M is the exciton mass and v the sound velocity. -/
theorem deriv_energy_mismatch_at_absorbed_wavenumber (Ms vs hb : ℝ) (hMs : 0 < Ms) (hvs : 0 < vs) (hhb : 0 < hb) :
    deriv (fun q ↦ hb ^ 2 * q ^ 2 / (2 * Ms) - hb * vs * q) (2 * Ms * vs / hb) = hb * vs := by
  have hder : HasDerivAt (fun q ↦ hb ^ 2 * q ^ 2 / (2 * Ms) - hb * vs * q) _ (2 * Ms * vs / hb) :=
    ((((hasDerivAt_id' _).fun_pow 2).const_mul (hb ^ 2)).div_const (2 * Ms)).fun_sub ((hasDerivAt_id' _).const_mul (hb * vs))
  rw [hder.deriv]
  grind

/-- In three dimensions, the golden-rule expression for the acoustic width with the high-temperature phonon occupation simplifies to 2D²M²kT/(πħ³ρv), where D is the gap change per unit dilation and ρ the mass per volume. -/
theorem acoustic_width_three_dim_high_temperature (Ms vs rs Ds hb tau : ℝ) (hMs : 0 < Ms) (hvs : 0 < vs) (hrs : 0 < rs) (hDs : 0 < Ds)
    (hhb : 0 < hb) (htau : 0 < tau) :
    2 * π * (Ds ^ 2 * hb * (2 * Ms * vs / hb) / (2 * rs * vs)) * (2 * Ms * vs / hb) ^ 2 / (2 * π ^ 2) * (tau / (2 * Ms * vs ^ 2)) / (hb * vs) = 2 * Ds ^ 2 * Ms ^ 2 * tau / (π * hb ^ 3 * rs * vs) := by
  field_simp

/-- In two dimensions, the golden-rule expression for the acoustic width with the high-temperature phonon occupation simplifies to D²MkT/(ħ²ρv²), where D is the gap change per unit dilation and ρ the mass per area. -/
theorem acoustic_width_two_dim_high_temperature (Ms vs rs Ds hb tau : ℝ) (hMs : 0 < Ms) (hvs : 0 < vs) (hrs : 0 < rs) (hDs : 0 < Ds)
    (hhb : 0 < hb) (htau : 0 < tau) :
    2 * π * (Ds ^ 2 * hb * (2 * Ms * vs / hb) / (2 * rs * vs)) * (2 * Ms * vs / hb) / (2 * π) * (tau / (2 * Ms * vs ^ 2)) / (hb * vs) = Ds ^ 2 * Ms * tau / (hb ^ 2 * rs * vs ^ 2) := by
  field_simp

end AcousticPhononBroadeningOfAnExciton
